import Mathlib

/-!
# Tunnelling between a normal metal and a superconductor: density of states and subgap current

A normal metal and a superconductor, both in equilibrium at temperature T, are separated by a thin insulator that electrons cross one at a time. The superconductor follows BCS theory with a real gap D > 0. A state with normal-state energy xi, measured from the superconductor's chemical potential, has quasiparticle energy √(xi² + D²).

For an electron energy E above the gap, y = (E − D)/D. The thermal integral for the current inside the gap contains the factor (1 + y)/√(1 + y/2), which is compared with 1 + 3y/4.

The reduced bias is a = eV/(k_B T), with elementary charge e > 0, bias voltage V and Boltzmann constant k_B. For k_B T ≪ D − eV, the subgap current at fixed temperature is proportional to sinh a. The function log is the natural logarithm.
-/

open Real

namespace TunnellingBetweenANormalMetalAnd

/-- For xi > 0, the reciprocal of the derivative of the quasiparticle energy with respect to xi equals the quasiparticle energy divided by xi. -/
theorem inverse_derivative_of_quasiparticle_energy (xi D : ℝ) (hxi : 0 < xi) (hD : 0 < D) (hne : deriv (fun xi ↦ √(xi ^ 2 + D ^ 2)) xi ≠ 0) :
    1 / deriv (fun xi ↦ √(xi ^ 2 + D ^ 2)) xi = √(xi ^ 2 + D ^ 2) / xi := by
  have hder : HasDerivAt (fun xi ↦ √(xi ^ 2 + D ^ 2)) _ xi :=
    (((hasDerivAt_id' _).fun_pow 2).add_const (D ^ 2)).sqrt (by positivity)
  rw [hder.deriv]
  field_simp
  ring

/-- For an energy above the gap (y > 0), the difference between (1 + 3y/4)²(1 + y/2) and (1 + y)² equals 5y²/16 + 9y³/32. -/
theorem thermal_integrand_bound_difference_identity (y : ℝ) (hy : 0 < y) :
    (1 + 3 * y / 4) ^ 2 * (1 + y / 2) - (1 + y) ^ 2 = 5 * y ^ 2 / 16 + 9 * y ^ 3 / 32 := by
  ring

/-- For positive reduced bias a, the derivative with respect to a of the natural logarithm of the bias factor sinh a is 1/tanh a. -/
theorem log_derivative_of_subgap_bias_factor (a : ℝ) (ha : 0 < a) :
    deriv (fun a ↦ log (sinh a)) a = 1 / tanh a := by
  have hder : HasDerivAt (fun a ↦ log (sinh a)) _ a :=
    (hasDerivAt_id' _).sinh.log (by positivity)
  rw [hder.deriv]
  rw [Real.tanh_eq_sinh_div_cosh]
  field_simp

end TunnellingBetweenANormalMetalAnd
